import Mathlib

/-!
# Growth of hydrogen atoms between two limiting pressures in an H₂–O₂ furnace

Hydrogen atoms in hot H₂–O₂ gas multiply by chain branching and are lost at the wall and in the three-body step H + O₂ + M. With fast O and OH reactions, their growth rate is g = 2k₁xn − k_M x n² − w. Here n = p/(k_BT) is the total number density, x the O₂ fraction of the feed, k₁ and k_M the coefficients of branching and three-body loss, and w the wall loss rate per atom.

At fixed T and x, g vanishes at the lower pressure u and the upper pressure v, and is read at the pressure s. Wf is w/g and Mf is k_M x/(g(k_BT)²), both with g at s. Xf is x_c/x, where x_c is the O₂ fraction of zero growth at s.

These use constant w. Where KA appears, w = D/n with constant D, and KA = 2k₁k_BT/k_M.
-/

open Real

namespace GrowthOfHydrogenAtomsBetweenTwo

/-- With 2k₁k_BT/k_M = u + v and w(k_BT)²/(k_M x) = uv, the growth rate at pressure s, divided by k_M x/(k_BT)², equals (s − u)(v − s). -/
theorem growth_rate_factorizes_at_limiting_pressures (u v s : ℝ) (hu : 0 < u) (hv : 0 < v) (hs : 0 < s) :
    (u + v) * s - s ^ 2 - u * v = (s - u) * (v - s) := by
  ring

/-- The logarithmic derivative of the inferred wall loss rate with respect to the lower limiting pressure is s/(s − u), with g, v and s held fixed. -/
theorem wall_loss_sensitivity_to_lower_limit (u v s Wf : ℝ) (hu : 0 < u) (hv : 0 < v) (hs : 0 < s) (hne : (s - u) * (v - s) ≠ 0)
    (hne1 : Wf ≠ 0) (hne2 : s - u ≠ 0) (eWf : Wf = u * v / ((s - u) * (v - s))) :
    u * deriv (fun u ↦ u * v / ((s - u) * (v - s))) u / Wf = s / (s - u) := by
  subst eWf
  have hder : HasDerivAt (fun u ↦ u * v / ((s - u) * (v - s))) _ u :=
    ((hasDerivAt_id' _).mul_const v).fun_div (((hasDerivAt_id' _).const_sub s).mul_const (v - s)) hne
  rw [hder.deriv]
  grind

/-- The logarithmic derivative of the inferred wall loss rate with respect to the upper limiting pressure is −s/(v − s), with g, u and s held fixed. -/
theorem wall_loss_sensitivity_to_upper_limit (u v s Wf : ℝ) (hu : 0 < u) (hv : 0 < v) (hs : 0 < s) (hne : (s - u) * (v - s) ≠ 0)
    (hne1 : Wf ≠ 0) (hne2 : v - s ≠ 0) (eWf : Wf = u * v / ((s - u) * (v - s))) :
    v * deriv (fun v ↦ u * v / ((s - u) * (v - s))) v / Wf = (-s) / (v - s) := by
  subst eWf
  have hder : HasDerivAt (fun v ↦ u * v / ((s - u) * (v - s))) _ v :=
    ((hasDerivAt_id' _).const_mul u).fun_div (((hasDerivAt_id' _).sub_const s).const_mul (s - u)) hne
  rw [hder.deriv]
  grind

/-- The logarithmic derivative of the inferred three-body coefficient k_M with respect to the lower limiting pressure is u/(s − u), with g, v and s held fixed. -/
theorem three_body_coefficient_sensitivity_to_lower_limit (u v s Mf : ℝ) (hu : 0 < u) (hv : 0 < v) (hs : 0 < s) (hne : (s - u) * (v - s) ≠ 0)
    (hne1 : Mf ≠ 0) (hne2 : s - u ≠ 0) (eMf : Mf = 1 / ((s - u) * (v - s))) :
    u * deriv (fun u ↦ 1 / ((s - u) * (v - s))) u / Mf = u / (s - u) := by
  subst eMf
  have hder : HasDerivAt (fun u ↦ 1 / ((s - u) * (v - s))) _ u :=
    (hasDerivAt_const _ 1).fun_div (((hasDerivAt_id' _).const_sub s).mul_const (v - s)) hne
  rw [hder.deriv]
  grind

/-- The logarithmic derivative of the inferred three-body coefficient k_M with respect to the upper limiting pressure is −v/(v − s), with g, u and s held fixed. -/
theorem three_body_coefficient_sensitivity_to_upper_limit (u v s Mf : ℝ) (hu : 0 < u) (hv : 0 < v) (hs : 0 < s) (hne : (s - u) * (v - s) ≠ 0)
    (hne1 : Mf ≠ 0) (hne2 : v - s ≠ 0) (eMf : Mf = 1 / ((s - u) * (v - s))) :
    v * deriv (fun v ↦ 1 / ((s - u) * (v - s))) v / Mf = (-v) / (v - s) := by
  subst eMf
  have hder : HasDerivAt (fun v ↦ 1 / ((s - u) * (v - s))) _ v :=
    (hasDerivAt_const _ 1).fun_div (((hasDerivAt_id' _).sub_const s).const_mul (s - u)) hne
  rw [hder.deriv]
  grind

/-- The logarithmic derivative of the O₂ fraction of zero growth with respect to the lower limiting pressure is (v − s)/(u + v − s), with v and s held fixed. -/
theorem critical_oxygen_fraction_sensitivity_to_lower_limit (u v s Xf : ℝ) (hu : 0 < u) (hv : 0 < v) (hs : 0 < s) (hne : s * (u + v - s) ≠ 0)
    (hne1 : Xf ≠ 0) (hne2 : u + v - s ≠ 0) (eXf : Xf = u * v / (s * (u + v - s))) :
    u * deriv (fun u ↦ u * v / (s * (u + v - s))) u / Xf = (v - s) / (u + v - s) := by
  subst eXf
  have hder : HasDerivAt (fun u ↦ u * v / (s * (u + v - s))) _ u :=
    ((hasDerivAt_id' _).mul_const v).fun_div ((((hasDerivAt_id' _).add_const v).sub_const s).const_mul s) hne
  rw [hder.deriv]
  field_simp
  ring

/-- The logarithmic derivative of the O₂ fraction of zero growth with respect to the upper limiting pressure is −(s − u)/(u + v − s), with u and s held fixed. -/
theorem critical_oxygen_fraction_sensitivity_to_upper_limit (u v s Xf : ℝ) (hu : 0 < u) (hv : 0 < v) (hs : 0 < s) (hne : s * (u + v - s) ≠ 0)
    (hne1 : Xf ≠ 0) (hne2 : u + v - s ≠ 0) (eXf : Xf = u * v / (s * (u + v - s))) :
    v * deriv (fun v ↦ u * v / (s * (u + v - s))) v / Xf = (-(s - u)) / (u + v - s) := by
  subst eXf
  have hder : HasDerivAt (fun v ↦ u * v / (s * (u + v - s))) _ v :=
    ((hasDerivAt_id' _).const_mul u).fun_div ((((hasDerivAt_id' _).const_add u).sub_const s).const_mul s) hne
  rw [hder.deriv]
  field_simp
  ring

/-- For a wall loss rate D/n, the value KA = (u² + uv + v²)/(u + v) makes the zero-growth conditions at the two limiting pressures give the same D. -/
theorem inverse_density_wall_law_matches_both_limits (u v KA : ℝ) (hu : 0 < u) (hv : 0 < v) (eKA : KA = (u ^ 2 + u * v + v ^ 2) / (u + v)) :
    u ^ 2 * (KA - u) = v ^ 2 * (KA - v) := by
  subst eKA
  field_simp
  ring

/-- For a wall loss rate D/n fitted to both limiting pressures, the O₂ fraction of zero growth at pressure s, divided by x, is u²v²/(s²(u² + uv + v² − s(u + v))). -/
theorem critical_oxygen_fraction_for_inverse_density_wall_law (u v s KA : ℝ) (hu : 0 < u) (hv : 0 < v) (hs : 0 < s) (hne : s ^ 2 * (KA - s) ≠ 0)
    (hne1 : s ^ 2 * (u ^ 2 + u * v + v ^ 2 - s * (u + v)) ≠ 0)
    (eKA : KA = (u ^ 2 + u * v + v ^ 2) / (u + v)) :
    u ^ 2 * (KA - u) / (s ^ 2 * (KA - s)) = u ^ 2 * v ^ 2 / (s ^ 2 * (u ^ 2 + u * v + v ^ 2 - s * (u + v))) := by
  subst eKA
  field_simp
  ring

end GrowthOfHydrogenAtomsBetweenTwo
